import Mathlib

/-!
# Resist intensity and the vertical index of the immersion fluid

Two symmetric s-polarised beams pass from a non-absorbing immersion fluid into a resist film on a flat layer stack. The grating pitch fixes their lateral wavenumber. The fluid's vertical index s is the vertical wavenumber in the fluid divided by the vacuum wavenumber. The resist and the layers below enter through the complex number Y = s₂(1 − G)/(1 + G), with real part yr and imaginary part yi. Here s₂ is the vertical index of the resist, and G is the amplitude ratio of the upward to the downward wave at the top of the resist. Y does not depend on s, and s and yr are positive. As s varies, the intensity at every depth in the resist is proportional to s²/|s + Y|² at fixed incident field amplitude, and to s/|s + Y|² at fixed incident power per area, where |s + Y|² = (s + yr)² + yi².
-/

open Real

namespace ResistIntensityAndTheVerticalIndex

/-- At fixed incident field amplitude, the intensity factor s²/|s + Y|² has the derivative 2s(s·yr + |Y|²)/|s + Y|⁴ with respect to the fluid's vertical index s. -/
theorem deriv_intensity_factor_at_fixed_amplitude (s yr yi : ℝ) (hs : 0 < s) (hyr : 0 < yr) (hne : (s + yr) ^ 2 + yi ^ 2 ≠ 0)
    (hne1 : ((s + yr) ^ 2 + yi ^ 2) ^ 2 ≠ 0) :
    deriv (fun s ↦ s ^ 2 / ((s + yr) ^ 2 + yi ^ 2)) s = 2 * s * (s * yr + yr ^ 2 + yi ^ 2) / ((s + yr) ^ 2 + yi ^ 2) ^ 2 := by
  have hder : HasDerivAt (fun s ↦ s ^ 2 / ((s + yr) ^ 2 + yi ^ 2)) _ s :=
    ((hasDerivAt_id' _).fun_pow 2).fun_div ((((hasDerivAt_id' _).add_const yr).fun_pow 2).add_const (yi ^ 2)) hne
  rw [hder.deriv]
  ring

/-- At fixed incident power per area, the intensity factor s/|s + Y|² has the derivative (|Y|² − s²)/|s + Y|⁴ with respect to the fluid's vertical index s. -/
theorem deriv_intensity_factor_at_fixed_power (s yr yi : ℝ) (hs : 0 < s) (hyr : 0 < yr) (hne : (s + yr) ^ 2 + yi ^ 2 ≠ 0)
    (hne1 : ((s + yr) ^ 2 + yi ^ 2) ^ 2 ≠ 0) :
    deriv (fun s ↦ s / ((s + yr) ^ 2 + yi ^ 2)) s = (yr ^ 2 + yi ^ 2 - s ^ 2) / ((s + yr) ^ 2 + yi ^ 2) ^ 2 := by
  have hder : HasDerivAt (fun s ↦ s / ((s + yr) ^ 2 + yi ^ 2)) _ s :=
    (hasDerivAt_id' _).fun_div ((((hasDerivAt_id' _).add_const yr).fun_pow 2).add_const (yi ^ 2)) hne
  rw [hder.deriv]
  ring

end ResistIntensityAndTheVerticalIndex
